import Mathlib

/-!
# Cation exchange and composition in a mixed sulfide film

A mixed sulfide film is grown by atomic layer deposition in repeated supercycles, each with a block of A sulfide cycles followed by a block of B sulfide cycles. At the transition from A to B, some A cations leave the film and B cations replace them with the same total charge. All amounts are numbers per projected substrate area and per supercycle. Without exchange, the cycles add a cations of A and b cations of B. The exchange removes u cations of A and brings in r * u cations of B, where r is the formal charge of an A cation divided by that of a B cation. The film then holds a − u cations of A and b + r * u cations of B. X is the resulting cation fraction of B, with sulfur not counted.
-/

open Real

namespace CationExchangeAndCompositionInA

/-- The cation fraction of B with exchange minus its value without exchange, b / (a + b), equals u * (r * a + b) / ((a + b) * (a + b + (r - 1) * u)). -/
theorem cation_fraction_shift_due_to_exchange (a b u r X : ℝ) (ha : 0 < a) (hb : 0 < b) (hu : 0 < u) (hr : 0 < r)
    (hne : a + b - (1 - r) * u ≠ 0) (hne1 : (a + b) * (a + b + (r - 1) * u) ≠ 0)
    (eX : X = (b + r * u) / (a + b - (1 - r) * u)) :
    X - b / (a + b) = u * (r * a + b) / ((a + b) * (a + b + (r - 1) * u)) := by
  subst eX
  grind

/-- The derivative of the cation fraction of B with respect to the amount u of A removed by exchange, at fixed a, b and r, is (r * a + b) / (a + b + (r - 1) * u) ^ 2. -/
theorem deriv_cation_fraction_wrt_exchanged_amount (a b u r : ℝ) (ha : 0 < a) (hb : 0 < b) (hu : 0 < u) (hr : 0 < r)
    (hne : a + b - (1 - r) * u ≠ 0) (hne1 : (a + b + (r - 1) * u) ^ 2 ≠ 0) :
    deriv (fun u ↦ (b + r * u) / (a + b - (1 - r) * u)) u = (r * a + b) / (a + b + (r - 1) * u) ^ 2 := by
  have hder : HasDerivAt (fun u ↦ (b + r * u) / (a + b - (1 - r) * u)) _ u :=
    (((hasDerivAt_id' _).const_mul r).const_add b).fun_div (((hasDerivAt_id' _).const_mul (1 - r)).const_sub (a + b)) hne
  rw [hder.deriv]
  ring

/-- If the exchange removes all the deposited A cations (u = a), the cation fraction of B is 1. -/
theorem cation_fraction_eq_one_of_complete_exchange (a b r : ℝ) (ha : 0 < a) (hb : 0 < b) (hr : 0 < r) (hne : a + b - (1 - r) * a ≠ 0) :
    (b + r * a) / (a + b - (1 - r) * a) = 1 := by
  grind

end CationExchangeAndCompositionInA
